import Mathlib

/-!
# Wafer bow: the residual in a levelled stepper field and the linewidth spread

A wafer of uniform curvature Ks has height Ks(X² + Y²)/2, wedge removed, with X, Y measured from its centre. A rectangular exposure field has centre (X0, Y0), full side lengths w along x and v along y, and local coordinates x = X − X0, y = Y − Y0. Slopes are small, and levelling subtracts the field's equally weighted least-squares plane. The lens's best-focus surface is a paraboloid too; Gs is the wafer curvature minus its curvature, taken positive. The defocus d is the levelled wafer residual with Gs replacing Ks.

For a square field of side w, put A = Gs·w²/12 and p(ξ) = (3ξ² − 1)/2. These field averages are taken as given: ⟨d²⟩ = σ_d² = Gs²w⁴/360 and ⟨d⁴⟩ = (6/35 + 6/25)A⁴. A linewidth modelled as L₀ + qd², with constant L₀ and q, has rms spread σ_L = √(11/7)|q|σ_d².
-/

open Real

namespace WaferBowTheResidualInA

/-- Subtracting from the wafer height the levelling plane, with slopes Ks·X0 and Ks·Y0 and central height Ks(X0² + Y0²)/2 + Ks(w² + v²)/24, leaves the residual (Ks/2)[x² + y² − (w² + v²)/12], which does not depend on the field's position. -/
theorem levelled_residual_independent_of_field_position (x y X0 Y0 Ks w v : ℝ) (hw : 0 < w) (hv : 0 < v) :
    Ks * ((X0 + x) ^ 2 + (Y0 + y) ^ 2) / 2 - (Ks * (X0 ^ 2 + Y0 ^ 2) / 2 + Ks * (w ^ 2 + v ^ 2) / 24 + Ks * X0 * x + Ks * Y0 * y) = Ks * (x ^ 2 + y ^ 2 - (w ^ 2 + v ^ 2) / 12) / 2 := by
  ring

/-- At the field corner x = w/2, y = v/2, the levelled wafer residual equals Ks(w² + v²)/12. -/
theorem residual_at_field_corner (Ks w v : ℝ) (hw : 0 < w) (hv : 0 < v) :
    Ks * ((w / 2) ^ 2 + (v / 2) ^ 2 - (w ^ 2 + v ^ 2) / 12) / 2 = Ks * (w ^ 2 + v ^ 2) / 12 := by
  ring

/-- The levelled wafer residual at the field corner minus that at the field centre equals Ks(w² + v²)/8. -/
theorem corner_minus_centre_residual (Ks w v : ℝ) (hw : 0 < w) (hv : 0 < v) :
    Ks * ((w / 2) ^ 2 + (v / 2) ^ 2 - (w ^ 2 + v ^ 2) / 12) / 2 - Ks * (0 ^ 2 + 0 ^ 2 - (w ^ 2 + v ^ 2) / 12) / 2 = Ks * (w ^ 2 + v ^ 2) / 8 := by
  ring

/-- In a square field of side w, the defocus (Gs/2)(x² + y² − w²/6) equals A[p(2x/w) + p(2y/w)]. -/
theorem square_field_defocus_as_sum_of_x_and_y_terms (x y w Gs : ℝ) (hw : 0 < w) (hGs : 0 < Gs) :
    Gs * (x ^ 2 + y ^ 2 - w ^ 2 / 6) / 2 = Gs * w ^ 2 / 12 * ((3 * (2 * x / w) ^ 2 - 1) / 2 + (3 * (2 * y / w) ^ 2 - 1) / 2) := by
  field_simp
  ring

/-- The expression (6/35 + 6/25)A⁴ for the mean fourth power of the defocus in a square field equals (18/7)σ_d⁴, where σ_d² = Gs²w⁴/360. -/
theorem defocus_fourth_moment_in_terms_of_rms (w Gs : ℝ) (hw : 0 < w) (hGs : 0 < Gs) :
    (6 / 35 + 6 / 25) * (Gs * w ^ 2 / 12) ^ 4 = 18 / 7 * (Gs ^ 2 * w ^ 4 / 360) ^ 2 := by
  ring

/-- For the linewidth spread per unit |q|, σ_L/|q| = √(11/7)·Gs²w⁴/360, Gs times the derivative of its logarithm with respect to Gs, at fixed w, equals 2. -/
theorem linewidth_spread_log_sensitivity_eq_two (w Gs : ℝ) (hw : 0 < w) (hGs : 0 < Gs) :
    Gs * deriv (fun Gs ↦ log (√(11 / 7) * Gs ^ 2 * w ^ 4 / 360)) Gs = 2 := by
  have hder : HasDerivAt (fun Gs ↦ log (√(11 / 7) * Gs ^ 2 * w ^ 4 / 360)) _ Gs :=
    (((((hasDerivAt_id' _).fun_pow 2).const_mul (√(11 / 7))).mul_const (w ^ 4)).div_const 360).log (by positivity)
  rw [hder.deriv]
  field_simp
  ring

end WaferBowTheResidualInA
